import Mathlib

/-!
# Ion–ion resonance with friction: identities for the complex reduced-mass factor

A uniform slab of cold, singly charged positive and negative ions of equal density, without electron current, carries an RF current of fixed amplitude and angular frequency ω. The ions, of masses Ma (positive) and Mb (negative), lose momentum to a gas at rest at constant collision frequencies; ga and gb are these frequencies divided by ω. The reduced mass is ms, with weights wa = ms/Ma and wb = ms/Mb. The dimensionless rate gus damps the relative motion, gvs damps the centre-of-mass motion, and Ds = wa·wb·(ga−gb)² measures their coupling. For time dependence exp(−iωt), friction multiplies the reduced mass by Z = 1+i·gus+Ds/(1+i·gvs); equivalently, 1/Z = wa/(1+i·ga)+wb/(1+i·gb). In units of the collisionless resonance density, the squared field amplitude peaks at density Re Z, with half width at half maximum Ws = Im Z.
-/

open Real

namespace IonIonResonanceWithFrictionIdentities

/-- The two weights, each the reduced mass divided by one ion mass, add up to one. -/
theorem mass_weights_sum_to_one (Ma Mb ms wa wb : ℝ) (hMa : 0 < Ma) (hMb : 0 < Mb) (ems : ms = Ma * Mb / (Ma + Mb))
    (ewa : wa = ms / Ma) (ewb : wb = ms / Mb) :
    wa + wb = 1 := by
  subst ewb ewa ems
  field_simp
  ring

/-- The product of the relative and centre-of-mass damping rates, minus the coupling term Ds, equals the product ga·gb of the normalized collision frequencies. -/
theorem damping_product_minus_coupling_eq_collision_product (Ma Mb ga gb ms wa wb Ds gus gvs : ℝ) (hMa : 0 < Ma) (hMb : 0 < Mb) (hga : 0 < ga)
    (hgb : 0 < gb) (ems : ms = Ma * Mb / (Ma + Mb)) (ewa : wa = ms / Ma) (ewb : wb = ms / Mb)
    (eDs : Ds = wa * wb * (ga - gb) ^ 2) (egus : gus = wa * ga + wb * gb)
    (egvs : gvs = wb * ga + wa * gb) :
    gus * gvs - Ds = ga * gb := by
  subst egvs egus eDs ewb ewa ems
  field_simp
  ring

/-- The normalized half width Ws = gus − Ds·gvs/(1 + gvs²), the imaginary part of Z, equals (gus + gvs·ga·gb)/(1 + gvs²). -/
theorem half_width_as_single_fraction (Ma Mb ga gb ms wa wb Ds gus gvs Ws : ℝ) (hMa : 0 < Ma) (hMb : 0 < Mb) (hga : 0 < ga)
    (hgb : 0 < gb) (ems : ms = Ma * Mb / (Ma + Mb)) (ewa : wa = ms / Ma) (ewb : wb = ms / Mb)
    (eDs : Ds = wa * wb * (ga - gb) ^ 2) (egus : gus = wa * ga + wb * gb)
    (egvs : gvs = wb * ga + wa * gb) (eWs : Ws = gus - Ds * gvs / (1 + gvs ^ 2)) :
    Ws = (gus + gvs * ga * gb) / (1 + gvs ^ 2) := by
  subst eWs egvs egus eDs ewb ewa ems
  field_simp
  ring

/-- When both species have the same normalized collision frequency ga > 0, the real part of Z, written out as Re(1/Z)/|1/Z|², equals one for any ion masses. -/
theorem real_part_of_mass_factor_eq_one_for_equal_collision_frequencies (Ma Mb ga : ℝ) (hMa : 0 < Ma) (hMb : 0 < Mb) (hga : 0 < ga) :
    (Ma * Mb / (Ma + Mb) / Ma / (1 + ga ^ 2) + Ma * Mb / (Ma + Mb) / Mb / (1 + ga ^ 2)) / ((Ma * Mb / (Ma + Mb) / Ma / (1 + ga ^ 2) + Ma * Mb / (Ma + Mb) / Mb / (1 + ga ^ 2)) ^ 2 + (Ma * Mb / (Ma + Mb) / Ma * ga / (1 + ga ^ 2) + Ma * Mb / (Ma + Mb) / Mb * ga / (1 + ga ^ 2)) ^ 2) = 1 := by
  field_simp
  ring

end IonIonResonanceWithFrictionIdentities
